import Mathlib

/-!
# Thermal bow and edge cooling of a wafer on a hot susceptor

A free, linearly elastic wafer lies on a flat susceptor of uniform temperature. A uniform heat flux qs is conducted upwards through a gas gap and the wafer, then radiated away. The wafer has radius R0, isotropic expansivity a and thermal conductivity k; the gas has thermal conductivity kq. Material parameters are constant.

At distance r from the axis and height z above the mid-plane, the thermal strain relative to the mid-plane is −a·qs·z/k. The radial displacement considered is ur = −(a·qs/k)·r·z, the vertical one (a·qs/k)·(r²−z²)/2.

The bow widens the gap towards the rim, making the edge colder than the centre by Δ = a·qs²·R0²/(2·k·kq). Here qs = b·s⁴, where s is the absolute temperature at the upper face's centre and b is emissivity times the Stefan–Boltzmann constant. All variables except ur are taken positive.
-/

open Real

namespace ThermalBowAndEdgeCoolingOf

/-- The radial strain, the derivative of the radial displacement with respect to r, equals the thermal strain −a·qs·z/k. -/
theorem radial_strain_eq_thermal_strain (a k qs r z : ℝ) (ha : 0 < a) (hk : 0 < k) (hqs : 0 < qs) (hr : 0 < r) (hz : 0 < z) :
    deriv (fun r ↦ (-(a * qs / k)) * r * z) r = (-a) * qs * z / k := by
  have hder : HasDerivAt (fun r ↦ (-(a * qs / k)) * r * z) _ r :=
    ((hasDerivAt_id' _).const_mul (-(a * qs / k))).mul_const z
  rw [hder.deriv]
  ring

/-- The circumferential strain ur/r equals the thermal strain −a·qs·z/k. -/
theorem circumferential_strain_eq_thermal_strain (a k qs r z ur : ℝ) (ha : 0 < a) (hk : 0 < k) (hqs : 0 < qs) (hr : 0 < r) (hz : 0 < z)
    (eur : ur = (-(a * qs / k)) * r * z) :
    ur / r = (-a) * qs * z / k := by
  subst eur
  field_simp

/-- The vertical strain, the derivative of the vertical displacement with respect to z, equals the thermal strain −a·qs·z/k. -/
theorem vertical_strain_eq_thermal_strain (a k qs r z : ℝ) (ha : 0 < a) (hk : 0 < k) (hqs : 0 < qs) (hr : 0 < r) (hz : 0 < z) :
    deriv (fun z ↦ a * qs / k * (r ^ 2 - z ^ 2) / 2) z = (-a) * qs * z / k := by
  have hder : HasDerivAt (fun z ↦ a * qs / k * (r ^ 2 - z ^ 2) / 2) _ z :=
    ((((hasDerivAt_id' _).fun_pow 2).const_sub (r ^ 2)).const_mul (a * qs / k)).div_const 2
  rw [hder.deriv]
  ring

/-- The derivative of the radial displacement with respect to z is the negative of the derivative of the vertical displacement with respect to r, so the r–z shear strain is zero. -/
theorem shear_strain_vanishes (a k qs r z : ℝ) (ha : 0 < a) (hk : 0 < k) (hqs : 0 < qs) (hr : 0 < r) (hz : 0 < z) :
    deriv (fun z ↦ (-(a * qs / k)) * r * z) z = -deriv (fun r ↦ a * qs / k * (r ^ 2 - z ^ 2) / 2) r := by
  have hder1 : HasDerivAt (fun z ↦ (-(a * qs / k)) * r * z) _ z :=
    (hasDerivAt_id' _).const_mul ((-(a * qs / k)) * r)
  have hder2 : HasDerivAt (fun r ↦ a * qs / k * (r ^ 2 - z ^ 2) / 2) _ r :=
    ((((hasDerivAt_id' _).fun_pow 2).sub_const (z ^ 2)).const_mul (a * qs / k)).div_const 2
  rw [hder1.deriv, hder2.deriv]
  ring

/-- For the uniform-flux edge cooling Δ with the radiated flux b·s⁴, the logarithmic sensitivity to the centre temperature, s·d(ln Δ)/ds, equals 8. -/
theorem edge_cooling_temperature_exponent_eq_eight (a b s k kq R0 : ℝ) (ha : 0 < a) (hb : 0 < b) (hs : 0 < s) (hk : 0 < k) (hkq : 0 < kq)
    (hR0 : 0 < R0) :
    s * deriv (fun s ↦ log (a * (b * s ^ 4) ^ 2 * R0 ^ 2 / (2 * k * kq))) s = 8 := by
  have hder : HasDerivAt (fun s ↦ log (a * (b * s ^ 4) ^ 2 * R0 ^ 2 / (2 * k * kq))) _ s :=
    (((((((hasDerivAt_id' _).fun_pow 4).const_mul b).fun_pow 2).const_mul a).mul_const (R0 ^ 2)).div_const (2 * k * kq)).log (by positivity)
  rw [hder.deriv]
  field_simp
  ring

end ThermalBowAndEdgeCoolingOf
